import Mathlib

/-!
# Surface energy of jellium with an exponential electron profile

A jellium half-space has a uniform positive background of density n₀ at x < 0 and none at x > 0. The electron density is modelled as n₀(1 − e^(bx)/2) inside and n₀e^(−bx)/2 outside, where b > 0 is the inverse decay length. In Hartree atomic units, the surface energy per area is taken as σ(b) = A1/b³ − B1/b + C1·b. The term A1/b³ is the electrostatic energy, with A1 = πn₀²/2. The term −B1/b is the local part, from Thomas-Fermi kinetic energy, exchange and correlation, and B1 is assumed positive where it appears. The term C1·b is the gradient correction to the kinetic energy, with C1 = n₀ ln 2/72.
-/

open Real

namespace SurfaceEnergyOfJelliumWithAn

/-- The derivative of the surface energy with respect to the inverse decay length b, multiplied by b⁴, is a quadratic polynomial in b². -/
theorem deriv_surface_energy_mul_b_pow_four (b A1 B1 C1 : ℝ) (hb : 0 < b) (hA1 : 0 < A1) (hB1 : 0 < B1) (hC1 : 0 < C1) :
    deriv (fun b ↦ A1 / b ^ 3 - B1 / b + C1 * b) b * b ^ 4 = C1 * b ^ 4 + B1 * b ^ 2 - 3 * A1 := by
  have hder : HasDerivAt (fun b ↦ A1 / b ^ 3 - B1 / b + C1 * b) _ b :=
    (((hasDerivAt_const _ A1).fun_div ((hasDerivAt_id' _).fun_pow 3) (by positivity)).fun_sub ((hasDerivAt_const _ B1).fun_div (hasDerivAt_id' _) (by positivity))).fun_add ((hasDerivAt_id' _).const_mul C1)
  rw [hder.deriv]
  field_simp
  ring

/-- If the local coefficient B1 has the value 3·A1/b² − C1·b² required by stationarity at b, the surface energy is twice the difference between the gradient term and the electrostatic term. -/
theorem stationary_surface_energy_eq_two_mul_gradient_sub_electrostatic (b A1 C1 : ℝ) (hb : 0 < b) (hA1 : 0 < A1) (hC1 : 0 < C1) :
    A1 / b ^ 3 - (3 * A1 / b ^ 2 - C1 * b ^ 2) / b + C1 * b = 2 * (C1 * b - A1 / b ^ 3) := by
  field_simp
  ring

end SurfaceEnergyOfJelliumWithAn
